import Mathlib

/-!
# Decoupling of a ²Π level from a ²Σ⁺ state in a diatomic molecule

A ²Π and a ²Σ⁺ state, with one electron outside a common closed core, interact through spin–orbit coupling and rotation in a Hund's case (a) basis. Electronic parameters are independent of bond length. For total angular momentum J, x = J+½ and y = √(x²−1). The ²Π(Ω=3/2)–²Σ⁺ element is −βy, which comes from L-uncoupling. The ²Π(Ω=1/2)–²Σ⁺ element is α+β(1−px) = β(cs−px), where α is its spin–orbit part, cs = 1+α/β, and p = +1 for e levels, −1 for f levels. As and Bs are the spin–orbit and rotational constants of ²Π, and ds = As/(2Bs)−1. One ²Π eigenstate decouples from ²Σ⁺ when x²−1 = (cs−px)²+2ds(cs−px); x1s is the solution x for e levels. In a model with σ and π orbitals from one atomic p orbital and identical potential curves and vibrational functions, cs = 1+As/(2Bs).
-/

open Real

namespace DecouplingOfALevelFromA

/-- With J = x − ½, the rotational ladder element √(J(J+1) − Ω(Ω+1)) at Ω = ½ equals y = √(x² − 1). -/
theorem ladder_element_from_omega_half_to_three_halves_eq_y (x y : ℝ) (hx : 0 < x) (ey : y = √(x ^ 2 - 1)) :
    √((x - 1 / 2) * (x + 1 / 2) - 1 / 2 * (3 / 2)) = y := by
  subst ey
  ring

/-- For positive cs and ds, the value x1s = (cs² + 2·cs·ds + 1)/(2(cs + ds)) satisfies the decoupling condition for e levels, x1s² − 1 = (cs − x1s)² + 2·ds·(cs − x1s). -/
theorem x1_satisfies_e_level_decoupling_condition (cs ds x1s : ℝ) (hcs : 0 < cs) (hds : 0 < ds)
    (ex1s : x1s = (cs ^ 2 + 2 * cs * ds + 1) / (2 * (cs + ds))) :
    x1s ^ 2 - 1 = (cs - x1s) ^ 2 + 2 * ds * (cs - x1s) := by
  subst ex1s
  field_simp
  ring

end DecouplingOfALevelFromA
